import Mathlib

/-!
# Replacement life of an imprint template with repeating defects

A template is pressed into resist again and again and is replaced after a fixed number of imprints, its life. A new template has no defects. Each permanent defect gained during an imprint is reproduced in all later imprints of that template and costs money in each of them, but not in the imprint during which it arises.

Ct is the cost of one template, cr the cost of one defect in each later imprint, and lam the mean number of permanent defects gained per imprint. The life n is treated as a positive real number. Fn is the long-run mean cost per imprint at life n, the sum of the replacement cost Ct / n and the repeater cost cr · lam · (n − 1) / 2. Nst = √(2 · Ct / (cr · lam)) is the life at which this mean cost is least when the life may vary continuously.
-/

open Real

namespace ReplacementLifeOfAnImprintTemplate

/-- At the life Nst, the replacement cost per imprint exceeds the mean repeater cost per imprint by cr · lam / 2. -/
theorem replacement_cost_sub_repeater_cost_at_best_life (Ct cr lam Nst : ℝ) (hCt : 0 < Ct) (hcr : 0 < cr) (hlam : 0 < lam)
    (eNst : Nst = √(2 * Ct / (cr * lam))) :
    Ct / Nst - cr * lam * (Nst - 1) / 2 = cr * lam / 2 := by
  subst eNst
  grind

/-- Extending the life from n to n + 1 imprints changes the mean cost per imprint by cr · lam / 2 − Ct / (n · (n + 1)). -/
theorem mean_cost_change_for_one_more_imprint (Ct cr lam n Fn : ℝ) (hCt : 0 < Ct) (hcr : 0 < cr) (hlam : 0 < lam) (hn : 0 < n)
    (eFn : Fn = Ct / n + cr * lam * (n - 1) / 2) :
    Ct / (n + 1) + cr * lam * (n + 1 - 1) / 2 - Fn = cr * lam / 2 - Ct / (n * (n + 1)) := by
  subst eFn
  field_simp
  ring

/-- The change in the mean cost per imprint when the life is extended from n to n + 1 equals the expected repeater cost of the additional imprint, cr · lam · n, minus the mean cost Fn, divided by n + 1. -/
theorem mean_cost_change_from_next_imprint_cost (Ct cr lam n Fn : ℝ) (hCt : 0 < Ct) (hcr : 0 < cr) (hlam : 0 < lam) (hn : 0 < n)
    (eFn : Fn = Ct / n + cr * lam * (n - 1) / 2) :
    Ct / (n + 1) + cr * lam * (n + 1 - 1) / 2 - Fn = (cr * lam * n - Fn) / (n + 1) := by
  subst eFn
  field_simp
  ring

end ReplacementLifeOfAnImprintTemplate
